import Mathlib

/-!
# Dopant counting statistics: empty sites and single occupancy

Ions, each carrying one dopant atom, arrive independently at a fixed dose and pass through equal, non-overlapping apertures of a mask onto initially undoped sites. In the limit of small apertures in a large field, the dopant counts of the sites are independent and Poisson distributed. Their mean m is the dose times the aperture area. A site is empty with probability exp(−m) and holds exactly one dopant with probability m·exp(−m).

Kc is the number of sites in the array, treated as a positive real number. The variable f is the fraction of sites that are empty; it has mean exp(−m) and variance exp(−m)(1 − exp(−m))/Kc. For f > 0, m is estimated by −log f, with log the natural logarithm. To first order, the variance of this estimate is the variance of f times the squared derivative of −log f with respect to f at f = exp(−m).
-/

open Real

namespace DopantCountingStatisticsEmptySitesAnd

/-- For m > 0 and Kc > 0, the squared derivative of the estimate −log f with respect to f at f = exp(−m), multiplied by the variance exp(−m)(1 − exp(−m))/Kc of the empty fraction, equals (exp(m) − 1)/Kc. -/
theorem first_order_variance_of_estimate_from_empty_fraction (m Kc : ℝ) (hm : 0 < m) (hKc : 0 < Kc) :
    (deriv (fun f ↦ -log f) (exp (-m))) ^ 2 * exp (-m) * (1 - exp (-m)) / Kc = (exp m - 1) / Kc := by
  have hder : HasDerivAt (fun f ↦ -log f) _ (exp (-m)) :=
    ((hasDerivAt_id' _).log (by positivity)).fun_neg
  rw [hder.deriv]
  simp only [Real.exp_add, Real.exp_sub, Real.exp_neg]
  field_simp

/-- For m > 0, the derivative of the single-dopant probability m·exp(−m) with respect to the mean dopant number m is (1 − m)·exp(−m). -/
theorem derivative_of_single_occupancy_probability (m : ℝ) (hm : 0 < m) :
    deriv (fun m ↦ m * exp (-m)) m = (1 - m) * exp (-m) := by
  have hder : HasDerivAt (fun m ↦ m * exp (-m)) _ m :=
    (hasDerivAt_id' _).fun_mul (hasDerivAt_id' _).fun_neg.exp
  rw [hder.deriv]
  ring

end DopantCountingStatisticsEmptySitesAnd
